import Mathlib

/-!
# Gap and pair-energy identities for a d-wave superconductor on the square lattice

A square-lattice superconductor (lattice constant 1, momentum components kx, ky) has band energy ξ = −2t(cos kx + cos ky) + 4t₂ cos kx cos ky − μ and d-wave gap Δ = (Δ₀/2)(cos kx − cos ky). Two quasiparticles with total momentum Q = (π, π) have energy at least 2√(b² + Δ²), where b is the mean of ξ at k and k + Q. Minimising this bound gives the threshold of spin absorption at Q.

In the theorems, uu is u = −cos kx cos ky, ss is s = (cos kx + cos ky)/2, tt is the next-nearest-neighbour hopping t₂, and dd is the gap amplitude Δ₀. Finally, uhs is uₕ = −μ/(4t₂), with μ the chemical potential: the value of u at the hot spots, where ξ vanishes at both k and k + Q. Thus b = −4t₂(u − uₕ).
-/

open Real

namespace GapAndPairEnergyIdentitiesFor

/-- For positive kx and ky, the square of the d-wave form factor Δ/Δ₀ = (cos kx − cos ky)/2 equals u + s². -/
theorem d_wave_form_factor_sq_eq_u_add_s_sq (kx ky : ℝ) (hkx : 0 < kx) (hky : 0 < ky) :
    ((cos kx - cos ky) / 2) ^ 2 = (-cos kx) * cos ky + ((cos kx + cos ky) / 2) ^ 2 := by
  ring

/-- For positive u, s, uₕ, t₂ and Δ₀, completing the square in u turns b² + Δ² = 16t₂²(u − uₕ)² + Δ₀²(u + s²) into Δ₀²(uₕ − η/2) + 16t₂²(u − uₕ + η)² + Δ₀²s², where η = Δ₀²/(32t₂²). -/
theorem mean_band_energy_sq_add_gap_sq_completed_square (uu ss uhs tt dd : ℝ) (huu : 0 < uu) (hss : 0 < ss) (huhs : 0 < uhs) (htt : 0 < tt)
    (hdd : 0 < dd) :
    16 * tt ^ 2 * (uu - uhs) ^ 2 + dd ^ 2 * (uu + ss ^ 2) = dd ^ 2 * (uhs - dd ^ 2 / (64 * tt ^ 2)) + 16 * tt ^ 2 * (uu - uhs + dd ^ 2 / (32 * tt ^ 2)) ^ 2 + dd ^ 2 * ss ^ 2 := by
  field_simp
  ring

end GapAndPairEnergyIdentitiesFor
